import Mathlib

/-!
# Gaps and correction factors for the one-gap assumption in the energy-corrected sudden scaling law

A rigid linear rotor with levels Bj(j+1) drops from level j to j−n in a collision. The partner follows classical paths at one speed. The coupling is treated to first order, with a common two-sided exponential pulse giving the adiabatic factor [24/(24+(ωτ)²)]², where ω is the transition frequency and τ the collision time. The energy-corrected sudden (ECS) law builds the rate as a sum over the base rates L→0. In units of ω₁ = 2B/ħ, it assigns the transitions j→j−n and L→0 the one-level gaps j and L, whereas their actual gaps are p = n(2j−n+1)/2 and q = L(L+1)/2. With ep = (ω₁τ)²/24 and the same base rates, using the actual gaps multiplies term L of the ECS sum by the correction factor

R_L = {(1+ep·j²)(1+ep·q²)/[(1+ep·p²)(1+ep·L²)]}².
-/

open Real

namespace GapsAndCorrectionFactorsForThe

/-- The energy gap between rotor levels j and j−n, in units of 2B, equals p = n(2j−n+1)/2. -/
theorem rotor_gap_for_n_level_jump (j n p : ℝ) (hj : 0 < j) (hn : 0 < n) (ep : p = n * (2 * j - n + 1) / 2) :
    (j * (j + 1) - (j - n) * (j - n + 1)) / 2 = p := by
  subst ep
  ring

/-- For the base transition L→0, the square of the actual gap q exceeds the square of the one-level gap L by q² − L² = L²(L−1)(L+3)/4. -/
theorem base_transition_squared_gap_difference (L q : ℝ) (hL : 0 < L) (eq : q = L * (L + 1) / 2) :
    q ^ 2 - L ^ 2 = L ^ 2 * (L - 1) * (L + 3) / 4 := by
  subst eq
  ring

/-- For a jump to the ground level (n = j), the correction factor R_L of the term L = j equals 1. -/
theorem correction_factor_eq_one_for_jump_to_ground_level (j ep : ℝ) (hj : 0 < j) (hep : 0 < ep)
    (hne : (1 + ep * (j * (2 * j - j + 1) / 2) ^ 2) * (1 + ep * j ^ 2) ≠ 0) :
    ((1 + ep * j ^ 2) * (1 + ep * (j * (j + 1) / 2) ^ 2) / ((1 + ep * (j * (2 * j - j + 1) / 2) ^ 2) * (1 + ep * j ^ 2))) ^ 2 = 1 := by
  field_simp
  ring

/-- For a one-level jump (n = 1), the correction factor R_L reduces to [(1+ep·q²)/(1+ep·L²)]², which does not contain j. -/
theorem correction_factor_for_one_level_jump (j L ep q : ℝ) (hj : 0 < j) (hL : 0 < L) (hep : 0 < ep)
    (hne : (1 + ep * (1 * (2 * j - 1 + 1) / 2) ^ 2) * (1 + ep * L ^ 2) ≠ 0)
    (eq : q = L * (L + 1) / 2) :
    ((1 + ep * j ^ 2) * (1 + ep * (L * (L + 1) / 2) ^ 2) / ((1 + ep * (1 * (2 * j - 1 + 1) / 2) ^ 2) * (1 + ep * L ^ 2))) ^ 2 = ((1 + ep * q ^ 2) / (1 + ep * L ^ 2)) ^ 2 := by
  subst eq
  field_simp
  ring

end GapsAndCorrectionFactorsForThe
